import Mathlib

/-!
# A series LC branch across a Josephson junction as an oscillator bath

A coordinate is coupled to harmonic oscillators, each with a spring energy proportional to the square of its stretch: its displacement minus a times the coordinate, where a is the coupling constant. In imaginary time, paths are expanded in Fourier components. At Matsubara frequency nu, the coordinate has amplitude q, and an oscillator of angular frequency w has amplitude x. Its Euclidean action for this component is nu²x² + w²(x − a·q)², times ħβm/2, where m is its mass and β the inverse temperature.

A lossless branch of a lumped, linear inductance Ls in series with a capacitance Cs, placed across a Josephson junction, acts as one such oscillator coupled to the junction phase, with a = 1 and w² = 1/(Ls·Cs). With Laplace variable z, its elements have impedances z·Ls and 1/(z·Cs). All variables in the theorems, including the amplitudes, are taken real and positive.
-/

open Real

namespace ASeriesLcBranchAcrossA

/-- Completing the square in the oscillator amplitude x splits the action term nu²x² + w²(x − a·q)² into (nu² + w²) times the square of the shifted amplitude x − w²·a·q/(nu² + w²), plus the term a²w²nu²q²/(nu² + w²), which does not contain x. -/
theorem oscillator_action_complete_square (w a nu x q : ℝ) (hw : 0 < w) (ha : 0 < a) (hnu : 0 < nu) (hx : 0 < x) (hq : 0 < q) :
    nu ^ 2 * x ^ 2 + w ^ 2 * (x - a * q) ^ 2 = (nu ^ 2 + w ^ 2) * (x - w ^ 2 * a * q / (nu ^ 2 + w ^ 2)) ^ 2 + a ^ 2 * w ^ 2 * nu ^ 2 * q ^ 2 / (nu ^ 2 + w ^ 2) := by
  field_simp
  ring

/-- The admittance of the series LC branch, the reciprocal of its impedance z·Ls + 1/(z·Cs), equals z·Cs/(1 + z²·Ls·Cs). -/
theorem series_lc_admittance (z Ls Cs : ℝ) (hz : 0 < z) (hLs : 0 < Ls) (hCs : 0 < Cs) :
    1 / (z * Ls + 1 / (z * Cs)) = z * Cs / (1 + z ^ 2 * Ls * Cs) := by
  field_simp
  ring

end ASeriesLcBranchAcrossA
